import Mathlib

/-!
# Edge values of the sheet current under a planar metal contact

A metal contact of length D lies on a thin conducting sheet. In the steady state, a current J enters the contact region through the sheet at the front edge, x = 0, and leaves through the metal. The far edge, x = D, is unfed. The metal is an equipotential, and sheet and interface are ohmic and uniform, with nothing varying across the width. rsh is the sheet resistance under the contact, rct is the contact resistivity of the interface, and √(rct / rsh) is the transfer length. The current in the sheet, counted positive from the front edge towards the far edge, has the profile J · sinh((D − x) / √(rct / rsh)) / sinh(D / √(rct / rsh)). The theorems evaluate this profile at the two edges.
-/

open Real

namespace EdgeValuesOfTheSheetCurrent

/-- At the front edge, x = 0, the sheet current profile has the value J, the current fed in. -/
theorem sheet_current_at_front_edge_eq_feed_current (D rsh rct J : ℝ) (hD : 0 < D) (hrsh : 0 < rsh) (hrct : 0 < rct) (hJ : 0 < J) :
    J * sinh ((D - 0) / √(rct / rsh)) / sinh (D / √(rct / rsh)) = J := by
  field_simp
  ring

/-- At the far edge, x = D, the sheet current profile is zero. -/
theorem sheet_current_at_far_edge_eq_zero (D rsh rct J : ℝ) (hD : 0 < D) (hrsh : 0 < rsh) (hrct : 0 < rct) (hJ : 0 < J) :
    J * sinh ((D - D) / √(rct / rsh)) / sinh (D / √(rct / rsh)) = 0 := by
  norm_num

end EdgeValuesOfTheSheetCurrent
